import Mathlib

/-!
# Spin-spin zero-field splitting of a single determinant and a Gaussian model of triplet O₂

In first order, the magnetic dipole interaction between electrons gives the zero-field splitting S·D·S of a Slater determinant. Sp is the total spin. a1, a2, b1, b2, c1, c2 are the values of real orbitals a, b (spin up) and c (spin down) at positions 1 and 2.

Triplet O₂ is modelled with one spin-up electron in each antibonding orbital πx, πy, built from Gaussian p functions with radial factor exp(−r²/ℓ²) on nuclei R apart. Perpendicular to the bond, in units of ℓ, x=x₁−x₂ and y=y₁−y₂ are the electrons' coordinate differences and Xc, Yc their midpoint coordinates. Further, t=R/ℓ, and et=exp(−t²/2) is the overlap of the atomic functions. The model's spin-spin splitting, in units of μ₀(gₑμB)²/(4πℓ³), is taken as 3[(1+2et²)F(0)−4et·F(t/2)+F(t)]/[8(1−et)²], where the dipolar integral F has F(0)=8/(15√π) and F(t)≈−2/t³ for large t.
-/

open Real

namespace SpinSpinZeroFieldSplittingOf

/-- The value Sp² − Sp(Sp+1)/3 of the rank-two spin component S_z² − S²/3 in the state with M = Sp equals Sp(2Sp−1)/3. -/
theorem spin_quadrupole_factor_at_maximal_projection (Sp : ℝ) (hSp : 0 < Sp) :
    Sp ^ 2 - Sp * (Sp + 1) / 3 = Sp * (2 * Sp - 1) / 3 := by
  ring

/-- For two spin-up orbitals and one spin-down orbital, the squared spatial pair determinants, each with its factor 1/2, are summed with sign + for parallel and − for antiparallel spins. The sum equals [P(1,1)P(2,2) − P(1,2)²]/2, where P(i,j) = aᵢaⱼ + bᵢbⱼ − cᵢcⱼ is the spin density matrix. -/
theorem three_orbital_pair_sum_eq_spin_density_matrix_form (a1 a2 b1 b2 c1 c2 : ℝ) :
    ((a1 * b2 - b1 * a2) ^ 2 - (a1 * c2 - c1 * a2) ^ 2 - (b1 * c2 - c1 * b2) ^ 2) / 2 = ((a1 ^ 2 + b1 ^ 2 - c1 ^ 2) * (a2 ^ 2 + b2 ^ 2 - c2 ^ 2) - (a1 * a2 + b1 * b2 - c1 * c2) ^ 2) / 2 := by
  ring

/-- The factor x₁y₂ − y₁x₂ of the determinant of πx and πy equals x·Yc − y·Xc in difference and midpoint coordinates. -/
theorem transverse_determinant_in_midpoint_coordinates (x y Xc Yc : ℝ) :
    (Xc + x / 2) * (Yc - y / 2) - (Yc + y / 2) * (Xc - x / 2) = x * Yc - y * Xc := by
  ring

/-- The expression 2(x₁² + x₂² + y₁² + y₂²), which is minus the transverse Gaussian exponent of the squared determinant, separates into the relative part x² + y² and the midpoint part 4Xc² + 4Yc². -/
theorem transverse_gaussian_exponent_separates (x y Xc Yc : ℝ) :
    2 * ((Xc + x / 2) ^ 2 + (Xc - x / 2) ^ 2 + (Yc + y / 2) ^ 2 + (Yc - y / 2) ^ 2) = x ^ 2 + y ^ 2 + 4 * Xc ^ 2 + 4 * Yc ^ 2 := by
  ring

/-- In the distribution of the electrons' separation along the bond, the Gaussians centred at 0, ±t/2 and ±t have the coefficients 2(1+2et²), −4et each and 1 each. These add up to 4(1−et)², the distribution's normalising denominator. -/
theorem pair_distribution_coefficients_sum_to_normalisation (et : ℝ) (het : 0 < et) :
    2 * (1 + 2 * et ^ 2) - 8 * et + 2 = 4 * (1 - et) ^ 2 := by
  ring

/-- With the overlap set to zero and F(t) replaced by −2/t³, the expression for the spin-spin splitting equals 1/(5√π) − 3/(4t³). The positive constant is the term from electrons on the same atom, and the negative term is that from electrons on different atoms. -/
theorem large_separation_splitting_as_same_atom_and_two_atom_terms (t : ℝ) (ht : 0 < t) :
    3 / 8 * (8 / (15 * √π) - 2 / t ^ 3) = 1 / (5 * √π) - 3 / (4 * t ^ 3) := by
  ring

end SpinSpinZeroFieldSplittingOf
